import Mathlib

/-!
# Field and ring width of an arched magnetron field

Above a planar magnetron target, the magnetic field lines are circular arcs across a straight racetrack, with a common centre at depth ds behind the target surface. The field has uniform strength Bs. The coordinate x runs along the surface across the arch, from its axis, and z is the height above the target. The flux function is −Bs·√(x² + (z + ds)²); minus its z-derivative is the field component along x, and its x-derivative is the component along z.

A secondary electron starts at rest, crosses a thin sheath and moves without collisions. Its gyroradius after the sheath is q. For a start on the axis, the outermost permitted field line has radius Rs = ds + q, and the ring of permitted target points has width 2√(2·ds·q + q²). For a start at the edge of this ring, the outermost permitted line has radius Rs + q.
-/

open Real

namespace FieldAndRingWidthOfAn

/-- Minus the z-derivative of the flux function is the field component along the target surface, Bs·(z + ds)/√(x² + (z + ds)²). -/
theorem field_along_target_from_flux_function (Bs ds x z : ℝ) (hBs : 0 < Bs) (hds : 0 < ds) (hx : 0 < x) (hz : 0 < z) :
    -deriv (fun z ↦ (-Bs) * √(x ^ 2 + (z + ds) ^ 2)) z = Bs * (z + ds) / √(x ^ 2 + (z + ds) ^ 2) := by
  have hder : HasDerivAt (fun z ↦ (-Bs) * √(x ^ 2 + (z + ds) ^ 2)) _ z :=
    (((((hasDerivAt_id' _).add_const ds).fun_pow 2).const_add (x ^ 2)).sqrt (by positivity)).const_mul (-Bs)
  rw [hder.deriv]
  ring

/-- The x-derivative of the flux function is the field component normal to the target, −Bs·x/√(x² + (z + ds)²). -/
theorem field_normal_to_target_from_flux_function (Bs ds x z : ℝ) (hBs : 0 < Bs) (hds : 0 < ds) (hx : 0 < x) (hz : 0 < z) :
    deriv (fun x ↦ (-Bs) * √(x ^ 2 + (z + ds) ^ 2)) x = (-Bs) * x / √(x ^ 2 + (z + ds) ^ 2) := by
  have hder : HasDerivAt (fun x ↦ (-Bs) * √(x ^ 2 + (z + ds) ^ 2)) _ x :=
    ((((hasDerivAt_id' _).fun_pow 2).add_const ((z + ds) ^ 2)).sqrt (by positivity)).const_mul (-Bs)
  rw [hder.deriv]
  ring

/-- With the depth ds of the centre held fixed, the logarithmic slope of the ring width with respect to the gyroradius q is (ds + q)/(2·ds + q). -/
theorem log_slope_of_ring_width_at_fixed_centre_depth (ds q : ℝ) (hds : 0 < ds) (hq : 0 < q) :
    q * deriv (fun q ↦ log (2 * ds * q + q ^ 2)) q / 2 = (ds + q) / (2 * ds + q) := by
  have hder : HasDerivAt (fun q ↦ log (2 * ds * q + q ^ 2)) _ q :=
    (((hasDerivAt_id' _).const_mul (2 * ds)).fun_add ((hasDerivAt_id' _).fun_pow 2)).log (by positivity)
  rw [hder.deriv]
  field_simp
  ring

/-- A field line of radius Rs + q with its centre at depth Rs − q meets the target at a distance from the axis whose square is 4·Rs·q. -/
theorem sq_half_width_for_start_at_ring_edge (q Rs : ℝ) (hq : 0 < q) (hRs : 0 < Rs) :
    (Rs + q) ^ 2 - (Rs - q) ^ 2 = 4 * Rs * q := by
  ring

end FieldAndRingWidthOfAn
